import Mathlib

/-!
# Average delay and width ratio of an oxide-n, tellurium-p inverter chain

In a chain of identical inverters, each stage has an oxide n-channel transistor (width Wa, constant mobility m1) and a tellurium p-channel transistor (width Wb, constant mobility m2). Both have channel length Ls, gate capacitance per area cg and equal overdrives. The load is C = k·cg·Ls·(Wa+Wb), with k constant. After an input step, only one transistor conducts, following the gradual-channel law. The output goes from a rail to half the supply voltage in time C·Ls/(m1·cg·Wa) when falling and C·Ls/(m2·cg·Wb) when rising, each multiplied by a common factor depending only on the supply and threshold voltages. With width ratio b = Wb/Wa and mobility ratio r = m1/m2, the average of these delays is proportional to the delay factor D(b) = (1+b)(1+r/b). The currents match at b = r, where D = 2(1+r). D is smallest at b = √r, where D = (1+√r)².
-/

open Real

namespace AverageDelayAndWidthRatioOf

/-- With the common voltage-dependent factor left out, the average of the falling and rising delays equals k·Ls²/(2·m1) times (1+b)(1+r/b), where b = Wb/Wa and r = m1/m2. The widths enter only through their ratio. -/
theorem average_delay_in_terms_of_width_ratio (Wa Wb m1 m2 Ls k cg : ℝ) (hWa : 0 < Wa) (hWb : 0 < Wb) (hm1 : 0 < m1) (hm2 : 0 < m2)
    (hLs : 0 < Ls) (hk : 0 < k) (hcg : 0 < cg) :
    k * cg * Ls * (Wa + Wb) / 2 * (Ls / (m1 * cg * Wa) + Ls / (m2 * cg * Wb)) = k * Ls ^ 2 / (2 * m1) * (1 + Wb / Wa) * (1 + m1 / m2 / (Wb / Wa)) := by
  field_simp

/-- For positive b and r, the derivative of the delay factor (1+b)(1+r/b) with respect to the width ratio b is 1 − r/b². -/
theorem delay_factor_derivative_wrt_width_ratio (b r : ℝ) (hb : 0 < b) (hr : 0 < r) :
    deriv (fun b ↦ (1 + b) * (1 + r / b)) b = 1 - r / b ^ 2 := by
  have hder : HasDerivAt (fun b ↦ (1 + b) * (1 + r / b)) _ b :=
    ((hasDerivAt_id' _).const_add 1).fun_mul (((hasDerivAt_const _ r).fun_div (hasDerivAt_id' _) (by positivity)).const_add 1)
  rw [hder.deriv]
  field_simp
  ring

/-- For a positive mobility ratio r, the delay factor at matched currents, 2(1+r), minus its value at b = √r, (1+√r)², equals (1−√r)². -/
theorem delay_factor_excess_at_matched_currents (r : ℝ) (hr : 0 < r) :
    2 * (1 + r) - (1 + √r) ^ 2 = (1 - √r) ^ 2 := by
  grind

end AverageDelayAndWidthRatioOf
